import Mathlib

/-!
# Feedforward gain from an imperfect upstream measurement

A wafer enters a process step with deviation x from target. An upstream gauge reads m = x + v, with measurement error v. Feedforward with gain gg removes an extra amount gg·m, leaving the outgoing deviation y = x − gg·m + e, where the step's own noise e does not depend on the correction. The quantities x, v and e have zero mean and are pairwise uncorrelated. Their variances are Sx, Sm and Se respectively, all taken positive. The theorems start from the resulting output variance V(gg) = (1−gg)²·Sx + gg²·Sm + Se, named Vg or written out. Gain 0 is no correction and gain 1 is full correction. The best gain is gs = Sx/(Sx+Sm). The residual variance Pres = Sx·Sm/(Sx+Sm) is the output variance at that gain, excluding the step noise Se.
-/

open Real

namespace FeedforwardGainFromAnImperfectUpstream

/-- The derivative of the output variance with respect to the gain gg is 2·(Sx + Sm)·(gg − gs). -/
theorem output_variance_deriv_wrt_gain (Sx Sm Se gg gs : ℝ) (hSx : 0 < Sx) (hSm : 0 < Sm) (hSe : 0 < Se)
    (egs : gs = Sx / (Sx + Sm)) :
    deriv (fun gg ↦ (1 - gg) ^ 2 * Sx + gg ^ 2 * Sm + Se) gg = 2 * (Sx + Sm) * (gg - gs) := by
  subst egs
  have hder : HasDerivAt (fun gg ↦ (1 - gg) ^ 2 * Sx + gg ^ 2 * Sm + Se) _ gg :=
    (((((hasDerivAt_id' _).const_sub 1).fun_pow 2).mul_const Sx).fun_add (((hasDerivAt_id' _).fun_pow 2).mul_const Sm)).add_const Se
  rw [hder.deriv]
  field_simp
  ring

/-- The output variance at gain gg is the sum of the step noise Se, the residual variance Pres and the term (Sx + Sm)·(gg − gs)². -/
theorem output_variance_completed_square (Sx Sm Se gg Pres Vg gs : ℝ) (hSx : 0 < Sx) (hSm : 0 < Sm) (hSe : 0 < Se)
    (ePres : Pres = Sx * Sm / (Sx + Sm)) (eVg : Vg = (1 - gg) ^ 2 * Sx + gg ^ 2 * Sm + Se)
    (egs : gs = Sx / (Sx + Sm)) :
    Vg = Se + Pres + (Sx + Sm) * (gg - gs) ^ 2 := by
  subst egs eVg ePres
  field_simp
  ring

/-- At the gain gs the output variance equals Sx·Sm/(Sx + Sm) + Se. -/
theorem output_variance_at_best_gain (Sx Sm Se gs : ℝ) (hSx : 0 < Sx) (hSm : 0 < Sm) (hSe : 0 < Se)
    (egs : gs = Sx / (Sx + Sm)) :
    (1 - gs) ^ 2 * Sx + gs ^ 2 * Sm + Se = Sx * Sm / (Sx + Sm) + Se := by
  subst egs
  field_simp
  ring

/-- The reciprocal of the residual variance is the sum of the reciprocals of the incoming variance and the measurement error variance. -/
theorem inv_residual_variance_eq_sum_of_inv_variances (Sx Sm Pres : ℝ) (hSx : 0 < Sx) (hSm : 0 < Sm) (ePres : Pres = Sx * Sm / (Sx + Sm)) :
    1 / Pres = 1 / Sx + 1 / Sm := by
  subst ePres
  field_simp
  ring

/-- The residual variance is the fraction 1 − gs of the incoming variance Sx. -/
theorem residual_variance_as_fraction_of_incoming_variance (Sx Sm Pres gs : ℝ) (hSx : 0 < Sx) (hSm : 0 < Sm) (ePres : Pres = Sx * Sm / (Sx + Sm))
    (egs : gs = Sx / (Sx + Sm)) :
    Pres = (1 - gs) * Sx := by
  subst egs ePres
  field_simp
  ring

/-- The residual variance is the fraction gs of the measurement error variance Sm. -/
theorem residual_variance_as_fraction_of_measurement_error_variance (Sx Sm Pres gs : ℝ) (hSx : 0 < Sx) (hSm : 0 < Sm) (ePres : Pres = Sx * Sm / (Sx + Sm))
    (egs : gs = Sx / (Sx + Sm)) :
    Pres = gs * Sm := by
  subst egs ePres
  ring

/-- The output variance without correction minus that at gain gg equals (Sx + Sm)·gg·(2·gs − gg). -/
theorem variance_reduction_at_given_gain (Sx Sm Se gg Vg gs : ℝ) (hSx : 0 < Sx) (hSm : 0 < Sm) (hSe : 0 < Se)
    (eVg : Vg = (1 - gg) ^ 2 * Sx + gg ^ 2 * Sm + Se) (egs : gs = Sx / (Sx + Sm)) :
    (1 - 0) ^ 2 * Sx + 0 ^ 2 * Sm + Se - Vg = (Sx + Sm) * gg * (2 * gs - gg) := by
  subst egs eVg
  field_simp
  ring

/-- The output variance with full correction minus that without correction equals Sm − Sx. -/
theorem variance_full_correction_minus_no_correction (Sx Sm Se : ℝ) (hSx : 0 < Sx) (hSm : 0 < Sm) (hSe : 0 < Se) :
    (1 - 1) ^ 2 * Sx + 1 ^ 2 * Sm + Se - ((1 - 0) ^ 2 * Sx + 0 ^ 2 * Sm + Se) = Sm - Sx := by
  ring

/-- The output variance with full correction exceeds that at the best gain by Sm²/(Sx + Sm). -/
theorem excess_variance_of_full_correction_over_best_gain (Sx Sm Se gs : ℝ) (hSx : 0 < Sx) (hSm : 0 < Sm) (hSe : 0 < Se)
    (egs : gs = Sx / (Sx + Sm)) :
    (1 - 1) ^ 2 * Sx + 1 ^ 2 * Sm + Se - ((1 - gs) ^ 2 * Sx + gs ^ 2 * Sm + Se) = Sm ^ 2 / (Sx + Sm) := by
  subst egs
  field_simp
  ring

/-- Compared with no correction, the best gain lowers the output variance by gs·Sx. -/
theorem variance_reduction_at_best_gain (Sx Sm Se gs : ℝ) (hSx : 0 < Sx) (hSm : 0 < Sm) (hSe : 0 < Se)
    (egs : gs = Sx / (Sx + Sm)) :
    (1 - 0) ^ 2 * Sx + 0 ^ 2 * Sm + Se - ((1 - gs) ^ 2 * Sx + gs ^ 2 * Sm + Se) = gs * Sx := by
  subst egs
  field_simp
  ring

/-- The variance reduction V(0) − V(gg), divided by the reduction gs·Sx at the best gain, equals 1 − (1 − gg/gs)². -/
theorem share_of_variance_reduction_at_mistuned_gain (Sx Sm Se gg Vg gs : ℝ) (hSx : 0 < Sx) (hSm : 0 < Sm) (hSe : 0 < Se)
    (eVg : Vg = (1 - gg) ^ 2 * Sx + gg ^ 2 * Sm + Se) (egs : gs = Sx / (Sx + Sm)) :
    ((1 - 0) ^ 2 * Sx + 0 ^ 2 * Sm + Se - Vg) / (gs * Sx) = 1 - (1 - gg / gs) ^ 2 := by
  subst egs eVg
  field_simp
  ring

/-- Half the best gain achieves 3/4 of the variance reduction gs·Sx that the best gain achieves relative to no correction. -/
theorem half_best_gain_keeps_three_quarters_of_reduction (Sx Sm Se gs : ℝ) (hSx : 0 < Sx) (hSm : 0 < Sm) (hSe : 0 < Se)
    (egs : gs = Sx / (Sx + Sm)) :
    ((1 - 0) ^ 2 * Sx + 0 ^ 2 * Sm + Se - ((1 - gs / 2) ^ 2 * Sx + (gs / 2) ^ 2 * Sm + Se)) / (gs * Sx) = 3 / 4 := by
  subst egs
  field_simp
  ring

end FeedforwardGainFromAnImperfectUpstream
